import Mathlib

/-!
# The wall effect on the stretch of CO bound through carbon on ruthenium

CO on ruthenium is modelled as two point masses moving without damping along the surface normal: carbon of mass ma and oxygen of mass mb. A harmonic spring k joins the atoms, and a harmonic spring kₛ ties the carbon to the surface, a rigid wall. The free molecule vibrates at ω₀ = √(k/μ), with reduced mass μ = ma·mb/(ma + mb).

Write ee = kₛ/k for the ratio of force constants and aa = mb/(ma + mb) for the oxygen's mass fraction. The equations of motion give normal-mode frequencies ω whose ratios λ = ω²/ω₀² are the roots of the characteristic polynomial

P(λ) = λ² − (1 + aa·ee)·λ + aa·(1 − aa)·ee,

which is taken as given here. For the adsorbed stretch λ = 1 + uu, so uu is the relative increase of the squared frequency.
-/

open Real

namespace TheWallEffectOnTheStretch

/-- At the free molecule's stretch frequency, λ = 1, the characteristic polynomial has the value −aa²·ee. -/
theorem characteristic_polynomial_at_free_stretch (ee aa : ℝ) (hee : 0 < ee) (haa : 0 < aa) :
    1 ^ 2 - (1 + aa * ee) * 1 + aa * (1 - aa) * ee = (-aa ^ 2) * ee := by
  ring

/-- At λ = 1 + uu, the characteristic polynomial equals uu + uu² − aa·ee·uu − aa²·ee. -/
theorem characteristic_polynomial_in_squared_frequency_shift (ee aa uu : ℝ) (hee : 0 < ee) (haa : 0 < aa) (huu : 0 < uu) :
    (1 + uu) ^ 2 - (1 + aa * ee) * (1 + uu) + aa * (1 - aa) * ee = uu + uu ^ 2 - aa * ee * uu - aa ^ 2 * ee := by
  ring

/-- In the free stretch, carbon and oxygen move by the fractions mb/(ma + mb) and ma/(ma + mb) of the bond extension. The sum of the two masses, each weighted by the square of the fraction by which it moves, equals the reduced mass. -/
theorem free_stretch_effective_mass_eq_reduced_mass (ma mb : ℝ) (hma : 0 < ma) (hmb : 0 < mb) :
    ma * (mb / (ma + mb)) ^ 2 + mb * (ma / (ma + mb)) ^ 2 = ma * mb / (ma + mb) := by
  field_simp
  ring

end TheWallEffectOnTheStretch
